import Mathlib

/-!
# Kinetic energy and apparent mass of ions that change in flight

An ion starts at rest, is accelerated through a potential drop of magnitude V, and changes in a field-free drift before it enters a magnet. The motion is nonrelativistic, and the change releases no kinetic energy. el is the elementary charge.

In the first case, BF₂⁺ breaks up into BF⁺ of mass a and neutral F of mass b. Both keep the speed v that BF₂⁺ has after the acceleration.

In the second case, an ion of mass m1 changes its charge number from q1 to q2. The magnet bends a fragment of mass m2 like an undisturbed ion of mass-to-charge ratio m2² q1 / (m1 q2²), the apparent mass. This formula is taken as given, here with m2 = m1.
-/

open Real

namespace KineticEnergyAndApparentMassOf

/-- If BF⁺ keeps the speed v = √(2 el V / (a + b)) of the accelerated BF₂⁺, its kinetic energy is the fraction a / (a + b) of the full energy el V. -/
theorem fragment_kinetic_energy (a b el V v : ℝ) (ha : 0 < a) (hb : 0 < b) (hel : 0 < el) (hV : 0 < V)
    (ev : v = √(2 * el * V / (a + b))) :
    a * v ^ 2 / 2 = a * el * V / (a + b) := by
  subst ev
  rw [Real.sq_sqrt (by positivity)]
  ring

/-- For an ion that keeps its mass m1 while its charge number changes from q1 to q2, the formula for the apparent mass reduces to m1 q1 / q2². -/
theorem apparent_mass_of_charge_change_at_constant_mass (m1 q1 q2 : ℝ) (hm1 : 0 < m1) (hq1 : 0 < q1) (hq2 : 0 < q2) :
    m1 ^ 2 * q1 / (m1 * q2 ^ 2) = m1 * q1 / q2 ^ 2 := by
  field_simp

end KineticEnergyAndApparentMassOf
